import Mathlib

/-!
# Fermi function identities for the split conduction valleys of strained SiGe

In a compressively strained SiGe layer on (001) Si, the four in-plane conduction valleys lie below the other two by an energy D > 0. The valleys are taken as parabolic, and the electrons follow Fermi–Dirac statistics at temperature T with Fermi level E_F.

All variables are dimensionless: y = (E_F − E_low)/(k_B·T) is the reduced Fermi level, measured from the lowest conduction edge E_low; d = D/(k_B·T) is the reduced valley splitting; t is an electron's kinetic energy above the edge of its own valley, divided by k_B·T.

A state in a lower valley has occupation f = 1/(1 + exp(t − y)), and a state in an upper valley has occupation 1/(1 + exp(t − y + d)). The factor exp(−d) is the weight of an upper valley relative to a lower one in Boltzmann statistics. The derivative is taken with respect to y at fixed t.
-/

open Real

namespace FermiFunctionIdentitiesForTheSplit

/-- For positive kinetic energy t and splitting d, the upper-valley occupation minus exp(−d) times the lower-valley occupation at the same t equals (1 − exp(−d)) / ((1 + exp(t − y + d))·(1 + exp(t − y))). -/
theorem upper_valley_occupation_sub_boltzmann_weighted_lower_occupation (y t d : ℝ) (ht : 0 < t) (hd : 0 < d) :
    1 / (1 + exp (t - y + d)) - exp (-d) / (1 + exp (t - y)) = (1 - exp (-d)) / ((1 + exp (t - y + d)) * (1 + exp (t - y))) := by
  simp only [Real.exp_add, Real.exp_sub, Real.exp_neg]
  field_simp
  ring

/-- At fixed positive kinetic energy t, the derivative of the Fermi function f with respect to the reduced Fermi level y equals f·(1 − f). -/
theorem fermi_function_deriv_wrt_reduced_fermi_level (y t : ℝ) (ht : 0 < t) :
    deriv (fun y ↦ 1 / (1 + exp (t - y))) y = 1 / (1 + exp (t - y)) * (1 - 1 / (1 + exp (t - y))) := by
  have hder : HasDerivAt (fun y ↦ 1 / (1 + exp (t - y))) _ y :=
    (hasDerivAt_const _ 1).fun_div (((hasDerivAt_id' _).const_sub t).exp.const_add 1) (by positivity)
  rw [hder.deriv]
  field_simp
  ring

end FermiFunctionIdentitiesForTheSplit
